import Mathlib

/-!
# Biaxial moduli of (001) and (111) cubic films

A linearly elastic film of a cubic crystal is strained equally in both in-plane directions, with zero stress along the film normal. The film normal is either a [001] or a [111] crystal direction. The elastic constants are a = C₁₁, b = C₁₂ and g = C₄₄, all taken as positive. The in-plane strain is x > 0, and z is the strain along the film normal. For the (111) film, z3 is the particular normal strain x(4g − 2(a + 2b))/(a + 2b + 4g). The elastic energy per volume of each film, as a function of x and the normal strain, is taken from cubic linear elasticity. The biaxial modulus M is the factor in the energy density M·x² that remains once the normal strain has its stress-free value.
-/

open Real

namespace BiaxialModuliOfAndCubicFilms

/-- For a (001) film with normal strain −2C₁₂x/C₁₁, the elastic energy density is (C₁₁ + C₁₂ − 2C₁₂²/C₁₁)x². -/
theorem energy_density_001_at_normal_strain (a b x : ℝ) (ha : 0 < a) (hb : 0 < b) (hx : 0 < x) :
    a * (2 * x ^ 2 + ((-2) * b * x / a) ^ 2) / 2 + b * (x ^ 2 + 2 * x * ((-2) * b * x / a)) = (a + b - 2 * b ^ 2 / a) * x ^ 2 := by
  field_simp
  ring

/-- For a (111) film at fixed in-plane strain, the derivative of the elastic energy density with respect to the normal strain is zero at z3. -/
theorem energy_density_111_stationary_at_z3 (a b g x z3 : ℝ) (ha : 0 < a) (hb : 0 < b) (hg : 0 < g) (hx : 0 < x)
    (ez3 : z3 = x * (4 * g - 2 * (a + 2 * b)) / (a + 2 * b + 4 * g)) :
    deriv (fun z ↦ 3 * (a + 2 * b) * ((2 * x + z) / 3) ^ 2 / 2 + 6 * g * ((z - x) / 3) ^ 2) z3 = 0 := by
  subst ez3
  have hder : HasDerivAt (fun z ↦ 3 * (a + 2 * b) * ((2 * x + z) / 3) ^ 2 / 2 + 6 * g * ((z - x) / 3) ^ 2) _ (x * (4 * g - 2 * (a + 2 * b)) / (a + 2 * b + 4 * g)) :=
    ((((((hasDerivAt_id' _).const_add (2 * x)).div_const 3).fun_pow 2).const_mul (3 * (a + 2 * b))).div_const 2).fun_add (((((hasDerivAt_id' _).sub_const x).div_const 3).fun_pow 2).const_mul (6 * g))
  rw [hder.deriv]
  field_simp
  ring

/-- For a (111) film with normal strain z3, the elastic energy density is 6C₄₄(C₁₁ + 2C₁₂)/(C₁₁ + 2C₁₂ + 4C₄₄) times x². -/
theorem energy_density_111_at_z3 (a b g x z3 : ℝ) (ha : 0 < a) (hb : 0 < b) (hg : 0 < g) (hx : 0 < x)
    (ez3 : z3 = x * (4 * g - 2 * (a + 2 * b)) / (a + 2 * b + 4 * g)) :
    3 * (a + 2 * b) * ((2 * x + z3) / 3) ^ 2 / 2 + 6 * g * ((z3 - x) / 3) ^ 2 = 6 * g * (a + 2 * b) / (a + 2 * b + 4 * g) * x ^ 2 := by
  subst ez3
  field_simp
  ring

/-- When C₄₄ equals (C₁₁ − C₁₂)/2, the expressions for the biaxial moduli of the (111) and (001) films are equal. -/
theorem biaxial_moduli_eq_of_isotropic_shear (a b : ℝ) (ha : 0 < a) (hb : 0 < b) (hne : a + 2 * b + 4 * ((a - b) / 2) ≠ 0) :
    6 * ((a - b) / 2) * (a + 2 * b) / (a + 2 * b + 4 * ((a - b) / 2)) = a + b - 2 * b ^ 2 / a := by
  grind

end BiaxialModuliOfAndCubicFilms
